import Mathlib

/-!
# Bulk electric field in a perovskite cell under a triangular voltage scan

A perovskite layer with one mobile ion species lies between an electron and a hole transport layer. Ions drift through the bulk and charge thin layers at its two walls, so the bulk field relaxes with a time constant τ. The applied voltage rises and falls repeatedly at the constant rate κ, over a range small enough for a linear response, and transients have decayed.

In the theorems, t is the time since the start of the upward sweep divided by τ, and p is the duration of that sweep divided by τ. The expression 1 − 2 exp(−t)/(1 + exp(−p)) is the scaled bulk field: the change δE of the bulk field from its steady value of zero, divided by −κτ/b′. Fields count as positive towards the hole transport layer. The length b′ is b + ε/C_T, with b the perovskite thickness, ε its permittivity and C_T the series capacitance per area of the transport layers.
-/

open Real

namespace BulkElectricFieldInAPerovskite

/-- The derivative of the scaled bulk field with respect to the scaled time t, plus the scaled field itself, equals 1. -/
theorem scaled_bulk_field_satisfies_relaxation_equation (t p : ℝ) (ht : 0 < t) (hp : 0 < p) :
    deriv (fun t ↦ 1 - 2 * exp (-t) / (1 + exp (-p))) t + 1 - 2 * exp (-t) / (1 + exp (-p)) = 1 := by
  have hder : HasDerivAt (fun t ↦ 1 - 2 * exp (-t) / (1 + exp (-p))) _ t :=
    (((hasDerivAt_id' _).fun_neg.exp.const_mul 2).div_const (1 + exp (-p))).const_sub 1
  rw [hder.deriv]
  ring

/-- The scaled bulk field at the end of the upward sweep is minus its value at the start. -/
theorem scaled_bulk_field_at_sweep_end_eq_neg_start (p : ℝ) (hp : 0 < p) :
    1 - 2 * exp (-p) / (1 + exp (-p)) = -(1 - 2 / (1 + exp (-p))) := by
  field_simp
  ring

end BulkElectricFieldInAPerovskite
